import Mathlib

/-!
# Small-signal avalanche in a GaAs IMPATT diode

In the avalanche zone of a GaAs IMPATT diode, electrons and holes drift in opposite directions at the same speed v. Their ionisation coefficients are equal, uniform and set by the instantaneous field; diffusion and recombination are neglected. Small signals vary in time as exp(st).

al is the steady ionisation coefficient and sg = s/v. y is the position measured from the middle of the zone, along the electron drift. w is the small-signal electron current density minus that of the holes, both counted as magnitudes; u is their sum. B is the amplitude of the cosine part of u, and q = √(2·al·sg − sg²) its wave number. g is the derivative of the ionisation coefficient with respect to field, times the small voltage, times the steady total current density, divided by the zone width.

In the ionisation law aa·exp(−bb/Ef), Ef is the field, and aa and bb are positive constants.
-/

open Real

namespace SmallSignalAvalancheInAGaas

/-- The current sum u = −2g/(2·al − sg) + B·cos(q·y) and the current difference w = (B·q/sg)·sin(q·y) satisfy sg·w + du/dy = 0. This is the difference of the electron and hole continuity equations for small signals. -/
theorem small_signal_currents_satisfy_difference_of_continuity_equations (y g B al sg q w : ℝ) (hy : 0 < y) (hg : 0 < g) (hB : 0 < B) (hal : 0 < al)
    (hsg : 0 < sg) (hne : 2 * al - sg ≠ 0) (eq : q = √(2 * al * sg - sg ^ 2))
    (ew : w = B * q / sg * sin (q * y)) :
    sg * w + deriv (fun y ↦ (-2) * g / (2 * al - sg) + B * cos (√(2 * al * sg - sg ^ 2) * y)) y = 0 := by
  subst ew eq
  have hder : HasDerivAt (fun y ↦ (-2) * g / (2 * al - sg) + B * cos (√(2 * al * sg - sg ^ 2) * y)) _ y :=
    (((hasDerivAt_id' _).const_mul (√(2 * al * sg - sg ^ 2))).cos.const_mul B).const_add ((-2) * g / (2 * al - sg))
  rw [hder.deriv]
  field_simp
  ring

/-- The double-angle expression 2t/(1 − t²) with t = sg/q equals q/(al − sg). -/
theorem double_angle_expression_for_undriven_mode (al sg q : ℝ) (hal : 0 < al) (hsg : 0 < sg) (hne : 1 - (sg / q) ^ 2 ≠ 0) (hne1 : q ≠ 0)
    (hne2 : al - sg ≠ 0) (eq : q = √(2 * al * sg - sg ^ 2)) :
    2 * (sg / q) / (1 - (sg / q) ^ 2) = q / (al - sg) := by
  subst eq
  grind

/-- The derivative of the ionisation coefficient aa·exp(−bb/Ef) with respect to the field Ef is the coefficient itself times bb/Ef². -/
theorem deriv_ionisation_coefficient_wrt_field (Ef aa bb : ℝ) (hEf : 0 < Ef) (haa : 0 < aa) (hbb : 0 < bb) :
    deriv (fun Ef ↦ aa * exp ((-bb) / Ef)) Ef = aa * exp ((-bb) / Ef) * bb / Ef ^ 2 := by
  have hder : HasDerivAt (fun Ef ↦ aa * exp ((-bb) / Ef)) _ Ef :=
    ((hasDerivAt_const _ (-bb)).fun_div (hasDerivAt_id' _) (by positivity)).exp.const_mul aa
  rw [hder.deriv]
  ring

end SmallSignalAvalancheInAGaas
